import Mathlib

/-!
# Elastic contributions to the chemical potentials in a clamped cubic alloy film

A uniform, linearly elastic cubic (001) film of an A–B alloy is clamped to a thick substrate and has zero normal stress. Its elastic energy adds ua and ub to the chemical potentials of A and B.

c11 and c12 are the elastic constants, es is the elastic strain along both in-plane axes, and ez the normal strain. Msym and mm denote the biaxial modulus. na and nb count A and B atoms, xb = nb/(na+nb), and om is the atomic volume; om and mm are held constant. ep is the in-plane strain at xb = 0 and et the linear lattice expansion per unit xb. The in-plane stress, positive in tension, is sg = mm·(ep − et·xb). The theorems take c11, c12, na, nb, om, mm, et and ep to be positive.
-/

open Real

namespace ElasticContributionsToTheChemicalPotentials

/-- At fixed in-plane strain es, the derivative of the cubic elastic energy density with respect to the normal strain, which is the normal stress, vanishes at ez = −2·c12·es/c11. -/
theorem energy_density_stationary_at_relaxed_normal_strain (c11 c12 es : ℝ) (hc11 : 0 < c11) (hc12 : 0 < c12) :
    deriv (fun ez ↦ c11 * (es ^ 2 + es ^ 2 + ez ^ 2) / 2 + c12 * (es * es + es * ez + es * ez)) ((-2) * c12 * es / c11) = 0 := by
  have hder : HasDerivAt (fun ez ↦ c11 * (es ^ 2 + es ^ 2 + ez ^ 2) / 2 + c12 * (es * es + es * ez + es * ez)) _ ((-2) * c12 * es / c11) :=
    (((((hasDerivAt_id' _).fun_pow 2).const_add (es ^ 2 + es ^ 2)).const_mul c11).div_const 2).fun_add (((((hasDerivAt_id' _).const_mul es).const_add (es * es)).fun_add ((hasDerivAt_id' _).const_mul es)).const_mul c12)
  rw [hder.deriv]
  grind

/-- At the normal strain −2·c12·es/c11, the elastic energy density equals Msym·es², with Msym = c11 + c12 − 2·c12²/c11. -/
theorem relaxed_energy_density_eq_biaxial_modulus_mul_strain_sq (c11 c12 es Msym : ℝ) (hc11 : 0 < c11) (hc12 : 0 < c12)
    (eMsym : Msym = c11 + c12 - 2 * c12 ^ 2 / c11) :
    c11 * (es ^ 2 + es ^ 2 + ((-2) * c12 * es / c11) ^ 2) / 2 + c12 * (es * es + es * ((-2) * c12 * es / c11) + es * ((-2) * c12 * es / c11)) = Msym * es ^ 2 := by
  subst eMsym
  field_simp
  ring

/-- The derivative of the elastic energy (na + nb)·om·mm·(ep − et·xb)² with respect to na, at fixed nb and with xb = nb/(na + nb), is ua = om·sg²/mm + 2·om·et·sg·xb. -/
theorem elastic_chemical_potential_of_a (na nb om mm et ep xb sg ua : ℝ) (hna : 0 < na) (hnb : 0 < nb) (hom : 0 < om)
    (hmm : 0 < mm) (het : 0 < et) (hep : 0 < ep) (exb : xb = nb / (na + nb))
    (esg : sg = mm * (ep - et * xb)) (eua : ua = om * sg ^ 2 / mm + 2 * om * et * sg * xb) :
    deriv (fun na ↦ (na + nb) * om * mm * (ep - et * (nb / (na + nb))) ^ 2) na = ua := by
  subst eua esg exb
  have hder : HasDerivAt (fun na ↦ (na + nb) * om * mm * (ep - et * (nb / (na + nb))) ^ 2) _ na :=
    ((((hasDerivAt_id' _).add_const nb).mul_const om).mul_const mm).fun_mul (((((hasDerivAt_const _ nb).fun_div ((hasDerivAt_id' _).add_const nb) (by positivity)).const_mul et).const_sub ep).fun_pow 2)
  rw [hder.deriv]
  grind

/-- The derivative of the elastic energy (na + nb)·om·mm·(ep − et·xb)² with respect to nb, at fixed na and with xb = nb/(na + nb), is ub = om·sg²/mm − 2·om·et·sg·(1 − xb). -/
theorem elastic_chemical_potential_of_b (na nb om mm et ep xb sg ub : ℝ) (hna : 0 < na) (hnb : 0 < nb) (hom : 0 < om)
    (hmm : 0 < mm) (het : 0 < et) (hep : 0 < ep) (exb : xb = nb / (na + nb))
    (esg : sg = mm * (ep - et * xb))
    (eub : ub = om * sg ^ 2 / mm - 2 * om * et * sg * (1 - xb)) :
    deriv (fun nb ↦ (na + nb) * om * mm * (ep - et * (nb / (na + nb))) ^ 2) nb = ub := by
  subst eub esg exb
  have hder : HasDerivAt (fun nb ↦ (na + nb) * om * mm * (ep - et * (nb / (na + nb))) ^ 2) _ nb :=
    ((((hasDerivAt_id' _).const_add na).mul_const om).mul_const mm).fun_mul (((((hasDerivAt_id' _).fun_div ((hasDerivAt_id' _).const_add na) (by positivity)).const_mul et).const_sub ep).fun_pow 2)
  rw [hder.deriv]
  grind

end ElasticContributionsToTheChemicalPotentials
